import Mathlib

/-!
# Charge decay in ionised air near grounded conductors

A positively charged, equipotential surface is neutralised by negative ions of charge −e, constant density n and mobility μ. Fields are quasi-static, dielectrics are linear and uncharged, and all other conductors are grounded. Diffusion, air flow, photoemission and space charge are neglected. The surface charge density obeys dσ/dt = −enμE, with E the field in the air at the surface.

Here cond = enμ is the negative ions' conductivity, es the permittivity ε₀ of air, ts the time, ss the initial surface charge density and Vs the initial potential. Ct is the total capacitance to ground, and Cas the part whose field lines pass through ionised air. The potential V then obeys Ct·dV/dt = −(cond/es)·Cas·V. Taking E = σ/es ignores charge bound by a nearby grounded surface and applies only when Cas = Ct.
-/

open Real

namespace ChargeDecayInIonisedAirNear

/-- The surface charge density σ = ss·exp(−ts·cond/es) has time derivative −cond·σ/es. It thus satisfies the decay equation with the field in the air taken as σ/es. -/
theorem exponential_density_solves_decay_equation_without_bound_charge (ss es cond ts : ℝ) (hss : 0 < ss) (hes : 0 < es) (hcond : 0 < cond) (hts : 0 < ts) :
    deriv (fun ts ↦ ss * exp ((-ts) * cond / es)) ts = (-cond) * ss * exp ((-ts) * cond / es) / es := by
  have hder : HasDerivAt (fun ts ↦ ss * exp ((-ts) * cond / es)) _ ts :=
    (((hasDerivAt_id' _).fun_neg.mul_const cond).div_const es).exp.const_mul ss
  rw [hder.deriv]
  ring

/-- The potential V = Vs·exp(−ts/τ), with time constant τ = (Ct/Cas)·es/cond, satisfies the charge balance Ct·dV/dt = −(cond/es)·Cas·V. -/
theorem exponential_potential_solves_decay_equation_with_capacitance_ratio (es cond ts Ct Cas Vs : ℝ) (hes : 0 < es) (hcond : 0 < cond) (hts : 0 < ts)
    (hCt : 0 < Ct) (hCas : 0 < Cas) (hVs : 0 < Vs) :
    Ct * deriv (fun ts ↦ Vs * exp ((-ts) / (Ct / Cas * es / cond))) ts = (-(cond / es)) * Cas * Vs * exp ((-ts) / (Ct / Cas * es / cond)) := by
  have hder : HasDerivAt (fun ts ↦ Vs * exp ((-ts) / (Ct / Cas * es / cond))) _ ts :=
    ((hasDerivAt_id' _).fun_neg.div_const (Ct / Cas * es / cond)).exp.const_mul Vs
  rw [hder.deriv]
  field_simp

end ChargeDecayInIonisedAirNear
